import Mathlib

/-!
# Active dopant density versus dose for Nb in a plane of TiO₂

A doping cycle of atomic layer deposition (Nb in TiO₂) is modelled as placing dopants with areal density s, the dose, in one unbounded plane. A dopant counts as active if no other lies within a distance R; A = πR² is the area of that disc. For Poisson-distributed dopants, the active areal density is s·exp(−A·s).

In the lattice version, the plane holds equivalent cation sites, each occupied independently with probability y, and z other sites lie within R of a given site. The number of active dopants per site is then y·(1 − y)^z. Replacing (1 − y)^z by exp(−z·y) gives the exponential approximation y·exp(−z·y), which is the form used in the theorems. There, z is treated as a positive real number.
-/

open Real

namespace ActiveDopantDensityVersusDoseFor

/-- For positive dose s and disc area A, the derivative of the Poisson active density s·exp(−A·s) with respect to s is (1 − A·s)·exp(−A·s). -/
theorem poisson_active_density_derivative (s A : ℝ) (hs : 0 < s) (hA : 0 < A) :
    deriv (fun s ↦ s * exp ((-A) * s)) s = (1 - A * s) * exp ((-A) * s) := by
  have hder : HasDerivAt (fun s ↦ s * exp ((-A) * s)) _ s :=
    (hasDerivAt_id' _).fun_mul ((hasDerivAt_id' _).const_mul (-A)).exp
  rw [hder.deriv]
  ring

/-- At the dose s = 1/A, the Poisson active density equals exp(−1)/A. -/
theorem poisson_active_density_at_dose_inverse_area (A : ℝ) (hA : 0 < A) :
    1 / A * exp ((-A) * (1 / A)) = exp (-1) / A := by
  field_simp

/-- In the exponential approximation, the number of active dopants per site, y·exp(−z·y), has zero derivative with respect to the occupation probability y at y = 1/z. -/
theorem approx_active_per_site_stationary_at_inverse_neighbour_count (z : ℝ) (hz : 0 < z) :
    deriv (fun y ↦ y * exp ((-z) * y)) (1 / z) = 0 := by
  have hder : HasDerivAt (fun y ↦ y * exp ((-z) * y)) _ (1 / z) :=
    (hasDerivAt_id' _).fun_mul ((hasDerivAt_id' _).const_mul (-z)).exp
  rw [hder.deriv]
  field_simp
  ring

/-- In the exponential approximation, the number of active dopants per site at the occupation probability y = 1/z equals exp(−1)/z. -/
theorem approx_active_per_site_value_at_inverse_neighbour_count (z : ℝ) (hz : 0 < z) :
    1 / z * exp ((-z) * (1 / z)) = exp (-1) / z := by
  field_simp

end ActiveDopantDensityVersusDoseFor
